import Mathlib

/-!
# Morse oscillator levels with a non-integer boson number

With zero energy at dissociation, the bound levels of a Morse oscillator are E_v = −a(ν/2 − v)², where a = ωₑxₑ is the anharmonicity constant, v is the vibrational quantum number, and ν = ωₑ/a − 1 is the boson number of the SU(2) description, which need not be an integer. The excitation energy from the ground level is then a(νv − v²). These formulas are taken as premises. Write ν = m + d, where m is the nearest integer and d the remainder. The integer model replaces ν by m. It either keeps a or uses the refitted constant a(m + d − 1)/(m − 1), chosen to reproduce the interval from v = 0 to v = 1. The theorems are algebraic identities in which a, m, d and v are positive real numbers.
-/

open Real

namespace MorseOscillatorLevelsWithANon

/-- At the same anharmonicity constant a, the energy of level v with boson number m + d minus that with boson number m is −a·d·(m/2 − v) − a·d²/4. The term quadratic in d does not depend on v. -/
theorem level_shift_from_noninteger_boson_number (a m d v : ℝ) (ha : 0 < a) (hm : 0 < m) (hd : 0 < d) (hv : 0 < v) :
    (-a) * ((m + d) / 2 - v) ^ 2 + a * (m / 2 - v) ^ 2 = (-a) * d * (m / 2 - v) - a * d ^ 2 / 4 := by
  ring

/-- For m ≠ 1, the excitation energy of level v with boson number m + d and constant a, minus that of the integer model with boson number m and refitted constant a(m + d − 1)/(m − 1), equals a·d·v(v − 1)/(m − 1). -/
theorem excitation_energy_residual_after_refitting_anharmonicity (a m d v : ℝ) (ha : 0 < a) (hm : 0 < m) (hd : 0 < d) (hv : 0 < v) (hne : m - 1 ≠ 0) :
    a * ((m + d) * v - v ^ 2) - a * (m + d - 1) / (m - 1) * (m * v - v ^ 2) = a * d * v * (v - 1) / (m - 1) := by
  field_simp
  ring

end MorseOscillatorLevelsWithANon
